import Mathlib

/-!
# Bond energy and bond fractions of a binary solution in the quasi-chemical approximation

A binary A–B solution occupies a rigid lattice with z nearest neighbours per site; x is the fraction of B atoms. The energy is the sum of the nearest-neighbour bond energies eAA, eBB and eAB. In a homogeneous phase, y is the probability of each orientation (AB or BA) of an unlike bond, so the fractions of AA, BB and unlike bonds are 1 − x − y, x − y and 2y.

The quasi-chemical approximation counts arrangements as if bonds were independent. With interchange energy W = eAB − (eAA + eBB)/2, Boltzmann constant k and temperature T, eta stands for exp(W/kT), and bb = √(1 + 4x(1 − x)(eta² − 1)). The equilibrium value of y in this approximation, yy = 2x(1 − x)/(1 + bb), is taken as given. Random mixing corresponds to y = x(1 − x).
-/

open Real

namespace BondEnergyAndBondFractionsOf

/-- The bond energy per site equals that of the unmixed pure components, (z/2)((1 − x)·eAA + x·eBB), plus the energy of mixing z·y·W, where W = eAB − (eAA + eBB)/2. -/
theorem energy_per_site_eq_pure_components_plus_mixing (x y z eAA eBB eAB : ℝ) (hx : 0 < x) (hy : 0 < y) (hz : 0 < z) :
    z / 2 * ((1 - x - y) * eAA + (x - y) * eBB + 2 * y * eAB) = z / 2 * ((1 - x) * eAA + x * eBB) + z * y * (eAB - (eAA + eBB) / 2) := by
  ring

/-- At the quasi-chemical value yy, the fraction of AA bonds, 1 − x − yy, equals (1 − x)(bb + 1 − 2x)/(1 + bb). -/
theorem aa_bond_fraction_closed_form (x eta bb yy : ℝ) (hx : 0 < x) (heta : 0 < eta) (hne : 1 + bb ≠ 0)
    (ebb : bb = √(1 + 4 * x * (1 - x) * (eta ^ 2 - 1)))
    (eyy : yy = 2 * x * (1 - x) / (1 + bb)) :
    1 - x - yy = (1 - x) * (bb + 1 - 2 * x) / (1 + bb) := by
  subst eyy ebb
  field_simp
  ring

/-- At the quasi-chemical value yy, the fraction of BB bonds, x − yy, equals x(bb − 1 + 2x)/(1 + bb). -/
theorem bb_bond_fraction_closed_form (x eta bb yy : ℝ) (hx : 0 < x) (heta : 0 < eta) (hne : 1 + bb ≠ 0)
    (ebb : bb = √(1 + 4 * x * (1 - x) * (eta ^ 2 - 1)))
    (eyy : yy = 2 * x * (1 - x) / (1 + bb)) :
    x - yy = x * (bb - 1 + 2 * x) / (1 + bb) := by
  subst eyy ebb
  field_simp
  ring

/-- At the quasi-chemical value yy, the short-range order parameter 1 − yy/(x(1 − x)), the relative deficit of unlike bonds with respect to random mixing, equals (bb − 1)/(bb + 1). -/
theorem short_range_order_parameter_closed_form (x eta bb yy : ℝ) (hx : 0 < x) (heta : 0 < eta) (hne : 1 + bb ≠ 0)
    (hne1 : x * (1 - x) ≠ 0) (hne2 : bb + 1 ≠ 0)
    (ebb : bb = √(1 + 4 * x * (1 - x) * (eta ^ 2 - 1)))
    (eyy : yy = 2 * x * (1 - x) / (1 + bb)) :
    1 - yy / (x * (1 - x)) = (bb - 1) / (bb + 1) := by
  subst eyy ebb
  grind

end BondEnergyAndBondFractionsOf
